import Mathlib

/-!
# The VV10 kernel: damping, scaling with b and large-distance form

The VV10 nonlocal correlation functional couples the electron densities at two points a distance r apart through the kernel Φ = −3/(2gg′(g+g′)), with g = w·r²+k and g′ = w2·r²+k2 (atomic units). Here w and w2 are the local frequencies ω₀ at the two points, and k and k2 are the local values of κ = b·v_F²/ω_p (b a parameter, v_F the Fermi velocity, ω_p the plasma frequency). In the scaling theorem alone, k and k2 stand for κ/b, and bs is b. All these quantities are positive. The damping length is R_d = √(κ/ω₀), and the variable t is 1/r². In the uniform gas g′ = g, and x is the height of one point above the other in units of R_d; the kernel integrated over the plane at that height is proportional to 1/(1+x²)².
-/

open Real

namespace TheVvKernelDampingScalingWith

/-- The uniform-gas kernel −3/(4(w·r²+k)³) equals the undamped form −3/(4w³r⁶) times the damping factor (u/(1+u))³, where u = r²·w/k = (r/R_d)². -/
theorem uniform_kernel_eq_undamped_form_times_damping_factor (r w k : ℝ) (hr : 0 < r) (hw : 0 < w) (hk : 0 < k) :
    (-3) / (4 * (w * r ^ 2 + k) ^ 3) = (-3) / (4 * w ^ 3 * r ^ 6) * (r ^ 2 * w / k / (1 + r ^ 2 * w / k)) ^ 3 := by
  field_simp
  ring

/-- At fixed local values w, w2, k and k2, with k and k2 standing for κ/b, the kernel with parameter b = bs at distance r equals 1/bs³ times the kernel with b = 1 at distance r/√bs. -/
theorem kernel_scaling_with_b (r bs w w2 k k2 : ℝ) (hr : 0 < r) (hbs : 0 < bs) (hw : 0 < w) (hw2 : 0 < w2) (hk : 0 < k)
    (hk2 : 0 < k2) :
    (-3) / (2 * (w * r ^ 2 + bs * k) * (w2 * r ^ 2 + bs * k2) * ((w + w2) * r ^ 2 + bs * (k + k2))) = 1 / bs ^ 3 * ((-3) / (2 * (w * r ^ 2 / bs + k) * (w2 * r ^ 2 / bs + k2) * ((w + w2) * r ^ 2 / bs + k + k2))) := by
  field_simp
  ring

/-- The kernel equals −3/(2·w·w2·(w+w2)·r⁶) times a damping factor D, where 1/D = (1 + k/(w·r²))·(1 + k2/(w2·r²))·(1 + (k+k2)/((w+w2)·r²)). -/
theorem kernel_eq_inverse_sixth_power_times_damping_factor (r w w2 k k2 : ℝ) (hr : 0 < r) (hw : 0 < w) (hw2 : 0 < w2) (hk : 0 < k) (hk2 : 0 < k2) :
    (-3) / (2 * (w * r ^ 2 + k) * (w2 * r ^ 2 + k2) * ((w + w2) * r ^ 2 + k + k2)) = (-3) / (2 * w * w2 * (w + w2) * r ^ 6) / ((1 + k / (w * r ^ 2)) * (1 + k2 / (w2 * r ^ 2)) * (1 + (k + k2) / ((w + w2) * r ^ 2))) := by
  field_simp
  ring

/-- At fixed local values, the derivative of the damping factor D with respect to t = 1/r² at t = 0 is minus the sum of three squared lengths: the squared damping lengths k/w and k2/w2 of the two points, and (k+k2)/(w+w2). -/
theorem damping_factor_slope_in_inverse_square_distance (w w2 k k2 : ℝ) (hw : 0 < w) (hw2 : 0 < w2) (hk : 0 < k) (hk2 : 0 < k2)
    (hne : (w + k * 0) * (w2 + k2 * 0) * (w + w2 + (k + k2) * 0) ≠ 0) :
    deriv (fun t ↦ w * w2 * (w + w2) / ((w + k * t) * (w2 + k2 * t) * (w + w2 + (k + k2) * t))) 0 = -(k / w + k2 / w2 + (k + k2) / (w + w2)) := by
  have hder : HasDerivAt (fun t ↦ w * w2 * (w + w2) / ((w + k * t) * (w2 + k2 * t) * (w + w2 + (k + k2) * t))) _ 0 :=
    (hasDerivAt_const _ (w * w2 * (w + w2))).fun_div (((((hasDerivAt_id' _).const_mul k).const_add w).fun_mul (((hasDerivAt_id' _).const_mul k2).const_add w2)).fun_mul (((hasDerivAt_id' _).const_mul (k + k2)).const_add (w + w2))) (by positivity)
  rw [hder.deriv]
  field_simp
  ring

/-- For x > 0, the derivative of (arctan x + x/(1+x²))/2 with respect to x is 1/(1+x²)², the unnormalized weight of the uniform-gas pair energy at reduced height x. -/
theorem antiderivative_of_height_weight (x : ℝ) (hx : 0 < x) :
    deriv (fun x ↦ (arctan x + x / (1 + x ^ 2)) / 2) x = 1 / (1 + x ^ 2) ^ 2 := by
  have hder : HasDerivAt (fun x ↦ (arctan x + x / (1 + x ^ 2)) / 2) _ x :=
    ((hasDerivAt_id' _).arctan.fun_add ((hasDerivAt_id' _).fun_div (((hasDerivAt_id' _).fun_pow 2).const_add 1) (by positivity))).div_const 2
  rw [hder.deriv]
  field_simp
  ring

end TheVvKernelDampingScalingWith
